import Mathlib

/-!
# Wet oxidation of silicon and a silicon-germanium alloy

Steam oxidises Si and Si₀.₉Ge₀.₁ side by side, starting from bare surfaces at time t = 0. Water crosses the SiO₂ layer of thickness x with diffusivity d, and its flux is the same at every depth. Its concentration is cs at the outer oxide surface. The interface consumes water at a rate per area of k times the concentration there. The two materials differ in k alone.

The growth law of an oxide contains the length a = 2d/k and the parabolic constant b = 2d·cs/N, where N is the number of water molecules taken up per unit volume of oxide. Where the two materials are compared, a is the length 2d/k of silicon, g is that of the alloy, and r is the oxide thickness on the alloy divided by that on silicon at equal time.
-/

open Real

namespace WetOxidationOfSiliconAndA

/-- With the water concentration cs/(1 + kx/d) at the interface, the diffusion flux through the oxide equals cs divided by the sum of the diffusion resistance x/d and the reaction resistance 1/k. -/
theorem diffusion_flux_eq_concentration_over_total_resistance (x d k cs : ℝ) (hx : 0 < x) (hd : 0 < d) (hk : 0 < k) (hcs : 0 < cs) :
    d * (cs - cs / (1 + k * x / d)) / x = cs / (x / d + 1 / k) := by
  field_simp
  ring

/-- An oxide of thickness (√(a² + 4bt) − a)/2 grows at the rate b/√(a² + 4bt) at time t. -/
theorem oxide_growth_rate_at_time (a b t : ℝ) (ha : 0 < a) (hb : 0 < b) (ht : 0 < t) :
    deriv (fun t ↦ (√(a ^ 2 + 4 * b * t) - a) / 2) t = b / √(a ^ 2 + 4 * b * t) := by
  have hder : HasDerivAt (fun t ↦ (√(a ^ 2 + 4 * b * t) - a) / 2) _ t :=
    (((((hasDerivAt_id' _).const_mul (4 * b)).const_add (a ^ 2)).sqrt (by positivity)).sub_const a).div_const 2
  rw [hder.deriv]
  ring

/-- Let the oxide thickness be (a − rg)/(r² − 1) on silicon and r times as large on the alloy. Then the square of the thickness plus g times the thickness for the alloy equals the square of the thickness plus a times the thickness for silicon. -/
theorem thicknesses_from_ratio_satisfy_equal_time_relation (a g r : ℝ) (ha : 0 < a) (hg : 0 < g) (hr : 0 < r) (hne : r ^ 2 - 1 ≠ 0) :
    (r * (a - r * g) / (r ^ 2 - 1)) ^ 2 + g * r * (a - r * g) / (r ^ 2 - 1) = ((a - r * g) / (r ^ 2 - 1)) ^ 2 + a * (a - r * g) / (r ^ 2 - 1) := by
  field_simp
  ring

/-- If the oxide on silicon has the thickness (a − rg)/(r² − 1) and the one on the alloy is r times as thick, the alloy leads by the thickness (a − rg)/(r + 1). -/
theorem thickness_difference_from_ratio (a g r : ℝ) (ha : 0 < a) (hg : 0 < g) (hr : 0 < r) (hne : r ^ 2 - 1 ≠ 0) :
    (r - 1) * (a - r * g) / (r ^ 2 - 1) = (a - r * g) / (r + 1) := by
  field_simp
  ring

end WetOxidationOfSiliconAndA
